import Mathlib

/-!
# Electron density at the facing edges of two jellium metals

Two jellium metals face each other across a vacuum gap of width a. The rigid positive background has number density n1 in metal 1 (x < 0) and n2 in metal 2 (x > a), and is absent in the gap; x is the coordinate normal to the surfaces. In the model used here, the electrons have the local energy density A·n²/2 in addition to their electrostatic energy, where n is the electron number density and A > 0. Stationarity of the energy and Poisson's equation then give lam²·n″ = n − n_b, with n_b the background density. Here lam = √(ε₀A/e²) is the decay length of the density profile, with ε₀ the vacuum permittivity and e the elementary charge. The electron density is given by one expression in each of the three regions: metal 1, the gap and metal 2.
-/

open Real

namespace ElectronDensityAtTheFacingEdges

/-- At the edge of metal 1, x = 0, the expressions for the electron density in metal 1 and in the gap have the same value. -/
theorem electron_density_continuous_at_edge_of_metal_1 (lam n1 n2 a : ℝ) (hlam : 0 < lam) (hn1 : 0 < n1) (hn2 : 0 < n2) (ha : 0 < a) :
    n1 - n1 * exp (0 / lam) / 2 + n2 * exp ((0 - a) / lam) / 2 = n1 * exp ((-0) / lam) / 2 + n2 * exp ((0 - a) / lam) / 2 := by
  simp
  ring

/-- At the edge of metal 2, x = a, the expressions for the electron density in metal 2 and in the gap have the same value. -/
theorem electron_density_continuous_at_edge_of_metal_2 (lam n1 n2 a : ℝ) (hlam : 0 < lam) (hn1 : 0 < n1) (hn2 : 0 < n2) (ha : 0 < a) :
    n2 - n2 * exp ((a - a) / lam) / 2 + n1 * exp ((-a) / lam) / 2 = n1 * exp ((-a) / lam) / 2 + n2 * exp ((a - a) / lam) / 2 := by
  simp
  ring

/-- At the edge of metal 1, x = 0, the expressions for the electron density in metal 1 and in the gap have the same derivative with respect to x. -/
theorem electron_density_slope_matches_at_edge_of_metal_1 (lam n1 n2 a : ℝ) (hlam : 0 < lam) (hn1 : 0 < n1) (hn2 : 0 < n2) (ha : 0 < a) :
    deriv (fun x ↦ n1 - n1 * exp (x / lam) / 2 + n2 * exp ((x - a) / lam) / 2) 0 = deriv (fun x ↦ n1 * exp ((-x) / lam) / 2 + n2 * exp ((x - a) / lam) / 2) 0 := by
  have hder1 : HasDerivAt (fun x ↦ n1 - n1 * exp (x / lam) / 2 + n2 * exp ((x - a) / lam) / 2) _ 0 :=
    (((((hasDerivAt_id' _).div_const lam).exp.const_mul n1).div_const 2).const_sub n1).fun_add (((((hasDerivAt_id' _).sub_const a).div_const lam).exp.const_mul n2).div_const 2)
  have hder2 : HasDerivAt (fun x ↦ n1 * exp ((-x) / lam) / 2 + n2 * exp ((x - a) / lam) / 2) _ 0 :=
    ((((hasDerivAt_id' _).fun_neg.div_const lam).exp.const_mul n1).div_const 2).fun_add (((((hasDerivAt_id' _).sub_const a).div_const lam).exp.const_mul n2).div_const 2)
  rw [hder1.deriv, hder2.deriv]
  ring

/-- At the edge of metal 2, x = a, the expressions for the electron density in metal 2 and in the gap have the same derivative with respect to x. -/
theorem electron_density_slope_matches_at_edge_of_metal_2 (lam n1 n2 a : ℝ) (hlam : 0 < lam) (hn1 : 0 < n1) (hn2 : 0 < n2) (ha : 0 < a) :
    deriv (fun x ↦ n2 - n2 * exp ((a - x) / lam) / 2 + n1 * exp ((-x) / lam) / 2) a = deriv (fun x ↦ n1 * exp ((-x) / lam) / 2 + n2 * exp ((x - a) / lam) / 2) a := by
  have hder1 : HasDerivAt (fun x ↦ n2 - n2 * exp ((a - x) / lam) / 2 + n1 * exp ((-x) / lam) / 2) _ a :=
    ((((((hasDerivAt_id' _).const_sub a).div_const lam).exp.const_mul n2).div_const 2).const_sub n2).fun_add ((((hasDerivAt_id' _).fun_neg.div_const lam).exp.const_mul n1).div_const 2)
  have hder2 : HasDerivAt (fun x ↦ n1 * exp ((-x) / lam) / 2 + n2 * exp ((x - a) / lam) / 2) _ a :=
    ((((hasDerivAt_id' _).fun_neg.div_const lam).exp.const_mul n1).div_const 2).fun_add (((((hasDerivAt_id' _).sub_const a).div_const lam).exp.const_mul n2).div_const 2)
  rw [hder1.deriv, hder2.deriv]
  ring

end ElectronDensityAtTheFacingEdges
